import Mathlib

/-!
# Two algebraic steps for the 4d→4f and 4p→4d oscillator strengths in tin ions

A tin ion with outer configuration 4p⁶4dⁿ absorbs light through the electric-dipole arrays 4d→4f and 4p→4d. Assume equally populated lower states, no configuration mixing and one fixed radial function per subshell. The total oscillator strengths are then f_df = (n/5)·E_df·R_df² and f_pd = (2(10 − n)/15)·E_pd·R_pd², with E the strength-weighted mean energy in Rydbergs and R the radial dipole integral in Bohr radii. Here n is the number of 4d electrons (1 to 9), treated as a positive real number.

The radial integrals are modelled with hydrogenic functions of one effective charge Z∗. The variable x = Z∗·r/2 is the scaled radius, with r in Bohr radii. The 4p and 4d functions contain the associated Laguerre polynomials L₂³(x) = 10 − 5x + x²/2 and L₁⁵(x) = 6 − x, whose product enters R_pd.
-/

open Real

namespace TwoAlgebraicStepsForTheD

/-- For n > 0, the prefactor 2(10 − n)/15 of the 4p→4d oscillator strength divided by the prefactor n/5 of the 4d→4f oscillator strength equals 2(10 − n)/(3n). -/
theorem ratio_of_oscillator_strength_prefactors (n : ℝ) (hn : 0 < n) :
    2 * (10 - n) / 15 / (n / 5) = 2 * (10 - n) / (3 * n) := by
  ring

/-- For scaled radius x > 0, the product of the 4p Laguerre polynomial 10 − 5x + x²/2 and the 4d Laguerre polynomial 6 − x equals 60 − 40x + 8x² − x³/2. -/
theorem product_of_4p_and_4d_laguerre_polynomials (x : ℝ) (hx : 0 < x) :
    (10 - 5 * x + x ^ 2 / 2) * (6 - x) = 60 - 40 * x + 8 * x ^ 2 - x ^ 3 / 2 := by
  ring

end TwoAlgebraicStepsForTheD
